import Mathlib

/-!
# Open fraction of a cobalt floor under suppressor adsorption and burial

Cobalt is deposited on the floors of vias in the presence of a suppressor. It grows only on the open fraction u of a floor, with molar flux v₀u per floor area. Suppressor adsorbs on open sites at the rate kCₛu and is buried by growth at the rate Bv₀u(1 − u), both as changes of coverage per time. Quasi-stationary diffusion gives the suppressor concentration at the floor as Cₛ = C_b/(1 + m·u), where C_b is the bulk concentration.

Here m = kGd/D, with saturation coverage G (amount per area), diffusion coefficient D and equivalent diffusion length d of via and boundary layer, referred to floor area. Further, kap = kC_b/(Bv₀), and g = (du/dt)/(Bv₀) is the scaled rate of change of the open fraction over time t.
-/

open Real

namespace OpenFractionOfACobaltFloor

/-- The scaled rate of change of the open fraction, written as burial minus adsorption, equals u·((1 − u)(1 + m·u) − kap)/(1 + m·u). -/
theorem open_fraction_rate_factored (u m kap g : ℝ) (hu : 0 < u) (hm : 0 < m) (hkap : 0 < kap)
    (eg : g = u * (1 - u - kap / (1 + m * u))) :
    g = u * ((1 - u) * (1 + m * u) - kap) / (1 + m * u) := by
  subst eg
  field_simp

/-- At the fully covered floor, u = 0, the derivative of the scaled rate of change of the open fraction with respect to u is 1 − kap. -/
theorem linear_growth_rate_at_passive_state (m kap : ℝ) (hm : 0 < m) (hkap : 0 < kap) (hne : 1 + m * 0 ≠ 0) :
    deriv (fun u ↦ u * (1 - u - kap / (1 + m * u))) 0 = 1 - kap := by
  have hder : HasDerivAt (fun u ↦ u * (1 - u - kap / (1 + m * u))) _ 0 :=
    (hasDerivAt_id' _).fun_mul (((hasDerivAt_id' _).const_sub 1).fun_sub ((hasDerivAt_const _ kap).fun_div (((hasDerivAt_id' _).const_mul m).const_add 1) (by positivity)))
  rw [hder.deriv]
  ring

end OpenFractionOfACobaltFloor
